import Mathlib

/-!
# Pairwise differences and the sample variance of film thickness at three sites

The thickness of an HfO₂ film is read at several sites on a wafer. The scatter of the readings can be described by their deviations from the sample mean or by the differences between pairs of sites. The identities below connect these descriptions for three sites. The real numbers z1, z2 and z3 are the thicknesses at the three sites on one wafer, all in the same unit. Their sample mean is (z1 + z2 + z3) / 3, and the sample variance S², with divisor 3 − 1 = 2, is half the sum of the squared deviations from this mean.
-/

open Real

namespace PairwiseDifferencesAndTheSampleVariance

/-- For three thickness readings, the sum of the squared differences over the three distinct pairs equals three times the sum of the squared readings minus the square of their sum. -/
theorem sum_sq_pair_differences_eq_three_mul_sum_sq_sub_sq_sum (z1 z2 z3 : ℝ) :
    (z1 - z2) ^ 2 + (z1 - z3) ^ 2 + (z2 - z3) ^ 2 = 3 * (z1 ^ 2 + z2 ^ 2 + z3 ^ 2) - (z1 + z2 + z3) ^ 2 := by
  ring

/-- For three thickness readings, the sum of the squared differences over the three distinct pairs equals three times the sum of the squared deviations from the sample mean, which is 6 S². -/
theorem sum_sq_pair_differences_eq_three_mul_sum_sq_deviations (z1 z2 z3 : ℝ) :
    (z1 - z2) ^ 2 + (z1 - z3) ^ 2 + (z2 - z3) ^ 2 = 3 * ((z1 - (z1 + z2 + z3) / 3) ^ 2 + (z2 - (z1 + z2 + z3) / 3) ^ 2 + (z3 - (z1 + z2 + z3) / 3) ^ 2) := by
  ring

end PairwiseDifferencesAndTheSampleVariance
